import Mathlib

/-!
# Deming regression for matching two noisy thickness tools

Wafers with a ruthenium film are each measured by X-ray reflectivity (XRR, reading x) and X-ray fluorescence (XRF, reading y). The error-free responses are linearly related. The errors are independent, zero-mean Gaussians with known variance ratio dd = σy²/σx² (XRF over XRR).

For one wafer, xx and yy are the XRR and XRF readings and tau is a trial thickness. The trial line has intercept aa and slope b. Maximising the likelihood means minimising the sum over wafers of (xx − tau)² + (yy − aa − b·tau)²/dd.

A = Sxx and C = Syy are the variances of the XRR and XRF readings across the wafers, and B = Sxy is their covariance, all with the number of wafers as divisor. With the best thicknesses and intercept, the sum per wafer becomes Q(b) = (C − 2bB + b²A)/(dd + b²).
-/

open Real

namespace DemingRegressionForMatchingTwoNoisy

/-- For positive slope b and variance ratio dd, one wafer's weighted squared misfit equals r²/(dd + b²) plus (dd + b²)/dd times the square of tau − xx − b·r/(dd + b²), where r = yy − aa − b·xx is the vertical residual. -/
theorem wafer_misfit_completed_square_in_thickness (b dd xx yy aa tau : ℝ) (hb : 0 < b) (hdd : 0 < dd) :
    (xx - tau) ^ 2 + (yy - aa - b * tau) ^ 2 / dd = (yy - aa - b * xx) ^ 2 / (dd + b ^ 2) + (dd + b ^ 2) / dd * (tau - xx - b * (yy - aa - b * xx) / (dd + b ^ 2)) ^ 2 := by
  field_simp
  ring

/-- For positive slope b, variance ratio dd and moments A, B and C, the derivative of Q with respect to b is 2(B·b² − (C − dd·A)·b − dd·B)/(dd + b²)². -/
theorem deming_objective_derivative_in_slope (b dd A B C : ℝ) (hb : 0 < b) (hdd : 0 < dd) (hA : 0 < A) (hB : 0 < B) (hC : 0 < C) :
    deriv (fun b ↦ (C - 2 * b * B + b ^ 2 * A) / (dd + b ^ 2)) b = 2 * (B * b ^ 2 - (C - dd * A) * b - dd * B) / (dd + b ^ 2) ^ 2 := by
  have hder : HasDerivAt (fun b ↦ (C - 2 * b * B + b ^ 2 * A) / (dd + b ^ 2)) _ b :=
    (((((hasDerivAt_id' _).const_mul 2).mul_const B).const_sub C).fun_add (((hasDerivAt_id' _).fun_pow 2).mul_const A)).fun_div (((hasDerivAt_id' _).fun_pow 2).const_add dd) (by positivity)
  rw [hder.deriv]
  ring

end DemingRegressionForMatchingTwoNoisy
